import Mathlib

/-!
# Arithmetic and harmonic mean permittivity of an edge across a dielectric interface

A straight mesh edge crosses a planar interface between two dielectrics, perpendicular to the interface. The potential varies only along the edge, and there is no charge between the end nodes, either in the volume or on the interface. The edge has length h1 in the first dielectric and h2 in the second, with constant absolute permittivities e1 and e2. The symbols f1 and f2 are the electric field components along the edge in the two parts, each uniform in its part and taken as positive. eas is the length-weighted arithmetic mean of the permittivities. ess is their length-weighted harmonic mean, which is the edge permittivity for two dielectrics in series.
-/

open Real

namespace ArithmeticAndHarmonicMeanPermittivityOf

/-- The average of permittivity times field over the edge, minus the product of their separate averages, equals h1·h2·(e1 − e2)·(f1 − f2)/(h1 + h2)². -/
theorem mean_of_product_sub_product_of_means (h1 h2 e1 e2 f1 f2 eas : ℝ) (hh1 : 0 < h1) (hh2 : 0 < h2) (he1 : 0 < e1) (he2 : 0 < e2)
    (hf1 : 0 < f1) (hf2 : 0 < f2) (eeas : eas = (h1 * e1 + h2 * e2) / (h1 + h2)) :
    (h1 * e1 * f1 + h2 * e2 * f2) / (h1 + h2) - eas * (h1 * f1 + h2 * f2) / (h1 + h2) = h1 * h2 * (e1 - e2) * (f1 - f2) / (h1 + h2) ^ 2 := by
  subst eeas
  field_simp
  ring

/-- The ratio of the arithmetic to the harmonic mean permittivity is 1 plus h1·h2·(e1 − e2)²/((h1 + h2)²·e1·e2). -/
theorem arithmetic_to_harmonic_permittivity_ratio (h1 h2 e1 e2 eas ess : ℝ) (hh1 : 0 < h1) (hh2 : 0 < h2) (he1 : 0 < e1) (he2 : 0 < e2)
    (eeas : eas = (h1 * e1 + h2 * e2) / (h1 + h2))
    (eess : ess = (h1 + h2) / (h1 / e1 + h2 / e2)) :
    eas / ess = 1 + h1 * h2 * (e1 - e2) ^ 2 / ((h1 + h2) ^ 2 * e1 * e2) := by
  subst eess eeas
  field_simp
  ring

/-- Edge length divided by the harmonic mean permittivity, minus edge length divided by the arithmetic mean permittivity, equals h1·h2·(e1 − e2)²/(e1·e2·(h1·e1 + h2·e2)). -/
theorem length_over_permittivity_difference (h1 h2 e1 e2 eas ess : ℝ) (hh1 : 0 < h1) (hh2 : 0 < h2) (he1 : 0 < e1) (he2 : 0 < e2)
    (eeas : eas = (h1 * e1 + h2 * e2) / (h1 + h2))
    (eess : ess = (h1 + h2) / (h1 / e1 + h2 / e2)) :
    (h1 + h2) / ess - (h1 + h2) / eas = h1 * h2 * (e1 - e2) ^ 2 / (e1 * e2 * (h1 * e1 + h2 * e2)) := by
  subst eess eeas
  field_simp
  ring

end ArithmeticAndHarmonicMeanPermittivityOf
